import Mathlib

/-!
# Derivatives of the tunnelling action at a saddle with one coupled transverse mode

In Miller's semiclassical theory of the cumulative reaction probability, the Hamiltonian near a saddle is assumed to have a normal form h(I, J), with I = (P² − Q²)/2 for the unstable direction and J the action of a transverse oscillation. Here h = V1 + lam·I + om·J + cc·I·J, where V1 is the saddle energy, lam is ∂h/∂I at J = 0, om is the transverse angular frequency at I = 0, and cc is the coupling coefficient. These and the total energy E1 are positive. Solving h = E1 for I gives the tunnelling action w = −2πI = −2π(E1 − V1 − om·J)/(lam + cc·J). Itest = (E1 − V1)/lam is I at J = 0. Below the barrier, J = 0 is the imaginary-time periodic orbit, with period 2π/lam and stability parameter 2π(∂h/∂J)/(∂h/∂I).
-/

open Real

namespace DerivativesOfTheTunnellingActionAt

/-- At J = 0, the derivative of the tunnelling action w with respect to the total energy E1 is −2π/lam. Below the barrier this is minus the imaginary-time period. -/
theorem tunnelling_action_energy_derivative_eq_neg_period (lam om cc E1 V1 : ℝ) (hlam : 0 < lam) (hom : 0 < om) (hcc : 0 < cc) (hE1 : 0 < E1)
    (hV1 : 0 < V1) (hne : lam + cc * 0 ≠ 0) :
    deriv (fun E1 ↦ (-2) * π * (E1 - V1 - om * 0) / (lam + cc * 0)) E1 = (-2) * π / lam := by
  have hder : HasDerivAt (fun E1 ↦ (-2) * π * (E1 - V1 - om * 0) / (lam + cc * 0)) _ E1 :=
    ((((hasDerivAt_id' _).sub_const V1).sub_const (om * 0)).const_mul ((-2) * π)).div_const (lam + cc * 0)
  rw [hder.deriv]
  ring

/-- At fixed total energy, the derivative of the tunnelling action w with respect to the transverse action J at J = 0 is 2π(om + cc·Itest)/lam. Below the barrier this is the stability parameter of the periodic orbit. -/
theorem tunnelling_action_transverse_derivative_eq_stability_parameter (lam om cc E1 V1 Itest : ℝ) (hlam : 0 < lam) (hom : 0 < om) (hcc : 0 < cc) (hE1 : 0 < E1)
    (hV1 : 0 < V1) (hne : lam + cc * 0 ≠ 0) (eItest : Itest = (E1 - V1) / lam) :
    deriv (fun J ↦ (-2) * π * (E1 - V1 - om * J) / (lam + cc * J)) 0 = 2 * π * (om + cc * Itest) / lam := by
  subst eItest
  have hder : HasDerivAt (fun J ↦ (-2) * π * (E1 - V1 - om * J) / (lam + cc * J)) _ 0 :=
    ((((hasDerivAt_id' _).const_mul om).const_sub (E1 - V1)).const_mul ((-2) * π)).fun_div (((hasDerivAt_id' _).const_mul cc).const_add lam) (by positivity)
  rw [hder.deriv]
  field_simp
  ring

end DerivativesOfTheTunnellingActionAt
